import Mathlib

/-!
# Rotational energy gaps and weights in electron–quadrupole scattering

An electron of energy ε exchanges energy with a homonuclear molecule, a rigid rotor with levels E_J = BJ(J+1), where the rotational constant B is an energy. Transitions J → J+2 (marked ⁺) and, for J ≥ 2, J → J−2 (marked ⁻) have gaps Δ⁺ and Δ⁻. The assumed Gerjuoy–Stein cross sections (point quadrupole, first Born approximation) are σ± = σ₀w±√(1 ∓ Δ±/ε), with constant σ₀ and weights

w⁺ = (J+1)(J+2)/((2J+1)(2J+3)),
w⁻ = J(J−1)/((2J−1)(2J+1)).

Downward transitions return energy to the electron, so the energy-loss cross section is Δ⁺σ⁺ − Δ⁻σ⁻. At high energy its leading term is σ₀(Δ⁺w⁺ − Δ⁻w⁻), and its first correction is −σ₀[(Δ⁺)²w⁺ + (Δ⁻)²w⁻]/(2ε), of relative size (E_J + 3B)/ε.

The theorems are algebraic identities in the rotational quantum number J, treated as a positive real number. Energies are in units of B.
-/

open Real

namespace RotationalEnergyGapsAndWeightsIn

/-- The gap of the upward transition, Δ⁺ = E_{J+2} − E_J, equals (4J+6)B. -/
theorem upward_gap_eq (J : ℝ) (hJ : 0 < J) :
    (J + 2) * (J + 3) - J * (J + 1) = 4 * J + 6 := by
  ring

/-- The gap of the downward transition, Δ⁻ = E_J − E_{J−2}, equals (4J−2)B. -/
theorem downward_gap_eq (J : ℝ) (hJ : 0 < J) :
    J * (J + 1) - (J - 2) * (J - 1) = 4 * J - 2 := by
  ring

/-- The upward gap times its weight, Δ⁺w⁺, equals 2B(J+1)(J+2)/(2J+1). -/
theorem upward_gap_mul_weight_eq (J : ℝ) (hJ : 0 < J) :
    (4 * J + 6) * (J + 1) * (J + 2) / ((2 * J + 1) * (2 * J + 3)) = 2 * (J + 1) * (J + 2) / (2 * J + 1) := by
  field_simp
  ring

/-- The downward gap times its weight, Δ⁻w⁻, equals 2BJ(J−1)/(2J+1), provided the denominator of w⁻ is nonzero. -/
theorem downward_gap_mul_weight_eq (J : ℝ) (hJ : 0 < J) (hne : (2 * J - 1) * (2 * J + 1) ≠ 0) :
    (4 * J - 2) * J * (J - 1) / ((2 * J - 1) * (2 * J + 1)) = 2 * J * (J - 1) / (2 * J + 1) := by
  grind

/-- The weighted sum of the squared gaps, (Δ⁺)²w⁺ + (Δ⁻)²w⁻, equals 8B²(J²+J+3), provided the denominator of w⁻ is nonzero. -/
theorem weighted_sum_of_squared_gaps_eq (J : ℝ) (hJ : 0 < J) (hne : (2 * J - 1) * (2 * J + 1) ≠ 0) :
    (4 * J + 6) ^ 2 * (J + 1) * (J + 2) / ((2 * J + 1) * (2 * J + 3)) + (4 * J - 2) ^ 2 * J * (J - 1) / ((2 * J - 1) * (2 * J + 1)) = 8 * (J ^ 2 + J + 3) := by
  grind

/-- Twice the energy scale E_J + 3B of the first correction, minus the upward gap Δ⁺, equals 2BJ(J−1). -/
theorem twice_correction_scale_sub_upward_gap_eq (J : ℝ) (hJ : 0 < J) :
    2 * (J * (J + 1) + 3) - (4 * J + 6) = 2 * J * (J - 1) := by
  ring

end RotationalEnergyGapsAndWeightsIn
